import Mathlib

/-!
# Wall loss of oxygen atoms in a flow tube: response to pressure, coating and radius

Oxygen atoms, dilute in nitrogen, flow through a coated tube of radius r and are lost only at the wall. The flow is laminar and developed, the loss probability γ per wall collision is small, the mean free path is much shorter than r, and axial diffusion is neglected. Transport to the wall is approximated by its coefficient for a perfectly absorbing wall, so the steady loss rate is 1/(1/a + 1/b).

Here a = γū/(2r) is the wall-reaction rate coefficient, with ū the mean thermal speed, and b = 3.66 D/r² is the diffusion-limited rate coefficient, with D the diffusion coefficient. Both are positive and refer to the starting conditions. The fraction s = a/(a + b) is the share of diffusion in the starting resistance 1/a + 1/b. At fixed temperature, D is inversely proportional to pressure.
-/

open Real

namespace WallLossOfOxygenAtomsIn

/-- Doubling the pressure at fixed temperature, which doubles the diffusive resistance 1/b, multiplies the loss rate by 1/(1 + s). -/
theorem loss_rate_factor_of_doubled_pressure (a b : ℝ) (ha : 0 < a) (hb : 0 < b) :
    1 / (1 / a + 2 / b) / (1 / (1 / a + 1 / b)) = 1 / (1 + a / (a + b)) := by
  field_simp
  ring

/-- Doubling the loss probability per wall collision, which doubles a, multiplies the loss rate by 2/(1 + s). -/
theorem loss_rate_factor_of_doubled_loss_probability (a b : ℝ) (ha : 0 < a) (hb : 0 < b) :
    1 / (1 / (2 * a) + 1 / b) / (1 / (1 / a + 1 / b)) = 2 / (1 + a / (a + b)) := by
  field_simp
  ring

/-- Halving the tube radius, which doubles a and quadruples b, multiplies the loss rate by 4/(2 − s). -/
theorem loss_rate_factor_of_halved_radius (a b : ℝ) (ha : 0 < a) (hb : 0 < b) (hne : 2 - a / (a + b) ≠ 0) :
    1 / (1 / (2 * a) + 1 / (4 * b)) / (1 / (1 / a + 1 / b)) = 4 / (2 - a / (a + b)) := by
  grind

end WallLossOfOxygenAtomsIn
